import Mathlib

/-!
# Hydrogen atom density in a flip chip gap: values at the edges and the centre of the die

Dilute hydrogen atoms diffuse through gas at rest in a slit of height H between a die and its substrate. Both walls remove an incident atom with the same small probability γ. With diffusion coefficient D and mean thermal speed v, the steady density n(x), taken as uniform across the gap, obeys DH n″ = (γv/2) n, with decay length λ = √(2DH/(γv)). For a long die of width 2L, with the density held at n₀ at both edges, the profile is n(x)/n₀ = cosh((L − x)/λ)/cosh(L/λ), where x runs inward from one edge. The theorems take this profile as given and evaluate it at three positions. In them, a is the decay length λ and Ls is the half-width L of the die; both are positive.
-/

open Real

namespace HydrogenAtomDensityInAFlip

/-- At the edge x = 0, the profile gives n/n₀ = 1. -/
theorem density_ratio_eq_one_at_near_edge (a Ls : ℝ) (ha : 0 < a) (hLs : 0 < Ls) :
    cosh ((Ls - 0) / a) / cosh (Ls / a) = 1 := by
  field_simp
  ring

/-- At the opposite edge x = 2L, the profile gives n/n₀ = 1. -/
theorem density_ratio_eq_one_at_far_edge (a Ls : ℝ) (ha : 0 < a) (hLs : 0 < Ls) :
    cosh ((Ls - 2 * Ls) / a) / cosh (Ls / a) = 1 := by
  simp only [Real.sinh_eq, Real.cosh_eq, Real.tanh_eq_sinh_div_cosh]
  field_simp
  ring

/-- At the die centre x = L, the profile gives n/n₀ = 1/cosh(L/λ). -/
theorem density_ratio_at_die_centre_eq_inv_cosh (a Ls : ℝ) (ha : 0 < a) (hLs : 0 < Ls) :
    cosh ((Ls - Ls) / a) / cosh (Ls / a) = 1 / cosh (Ls / a) := by
  norm_num

end HydrogenAtomDensityInAFlip
